import Mathlib

/-!
# Gate commutation and open-base decay in a thyristor

A thyristor is turned off by moving its constant anode current IAs from cathode to gate. The gate loop has driving voltage Vs (supply plus junction voltage), resistance Rs and inductance Ls; iramp is the gate current at time ts. In the emitter turn-off circuit, a series switch clamps at Vcs, VJs is the junction voltage, LEs and Lgs are the cathode- and gate-branch inductances, and ieto is the gate current.

Once the blocking junction has constant reverse voltage, Qs is the magnitude of the n-base excess electron charge, taus its lifetime, tts the hole transit time, an and ap the npn and pnp gains, I0s the junction leakage, iKs and IGs the cathode and gate currents. With the cathode off, ts restarts at zero, Q1s and I1s are the initial charge and anode current, Qdec and iAs their values at ts, and Ifs the final anode current.
-/

open Real

namespace GateCommutationAndOpenBaseDecay

/-- The exponential gate current ramp satisfies the loop equation: the inductive and resistive voltages add up to the driving voltage. -/
theorem gate_current_ramp_satisfies_loop_equation (ts Vs Rs Ls iramp : ℝ) (hts : 0 < ts) (hVs : 0 < Vs) (hRs : 0 < Rs) (hLs : 0 < Ls)
    (eiramp : iramp = Vs / Rs * (1 - exp ((-Rs) * ts / Ls))) :
    Ls * deriv (fun ts ↦ Vs / Rs * (1 - exp ((-Rs) * ts / Ls))) ts + Rs * iramp = Vs := by
  subst eiramp
  have hder : HasDerivAt (fun ts ↦ Vs / Rs * (1 - exp ((-Rs) * ts / Ls))) _ ts :=
    ((((hasDerivAt_id' _).const_mul (-Rs)).div_const Ls).exp.const_sub 1).const_mul (Vs / Rs)
  rw [hder.deriv]
  field_simp
  ring

/-- The gate current ramp is zero at time zero. -/
theorem gate_current_ramp_starts_at_zero (Vs Rs Ls : ℝ) (hVs : 0 < Vs) (hRs : 0 < Rs) (hLs : 0 < Ls) :
    Vs / Rs * (1 - exp ((-Rs) * 0 / Ls)) = 0 := by
  norm_num

/-- If the hole transit time is taus · (1 − ap) / ap, then the lifetime divided by the sum of lifetime and transit time equals the pnp gain ap. -/
theorem pnp_gain_from_lifetime_and_transit_time (ap taus tts : ℝ) (hap : 0 < ap) (htaus : 0 < taus) (hne : taus + tts ≠ 0)
    (etts : tts = taus * (1 - ap) / ap) :
    taus / (taus + tts) = ap := by
  subst etts
  field_simp
  ring

/-- With the stated cathode current, the sum of cathode and gate currents equals the current through the blocking junction, made up of collected holes, electrons from the cathode and leakage. -/
theorem cathode_current_satisfies_junction_current_balance (an ap taus Qs I0s IGs tts iKs : ℝ) (han : 0 < an) (hap : 0 < ap) (htaus : 0 < taus)
    (hQs : 0 < Qs) (hI0s : 0 < I0s) (hIGs : 0 < IGs) (hne : 1 - an ≠ 0) (hne1 : tts ≠ 0)
    (etts : tts = taus * (1 - ap) / ap) (eiKs : iKs = (Qs / tts + I0s - IGs) / (1 - an)) :
    iKs + IGs = Qs / tts + an * iKs + I0s := by
  subst eiKs etts
  field_simp
  ring

/-- For the exponentially relaxing anode current with the cathode off, the n-base charge changes at a rate equal to the leakage current minus the recombination current. -/
theorem open_base_decay_satisfies_charge_balance (ts ap taus I0s Q1s tts I1s Ifs iAs Qdec : ℝ) (hts : 0 < ts) (hap : 0 < ap)
    (htaus : 0 < taus) (hI0s : 0 < I0s) (hQ1s : 0 < Q1s) (hne : tts ≠ 0) (hne1 : 1 - ap ≠ 0)
    (hne2 : taus * (1 - ap) / ap ≠ 0) (etts : tts = taus * (1 - ap) / ap)
    (eI1s : I1s = Q1s / tts + I0s) (eIfs : Ifs = I0s / (1 - ap))
    (eiAs : iAs = Ifs + (I1s - Ifs) * exp ((-ts) / taus)) (eQdec : Qdec = (iAs - I0s) * tts) :
    deriv (fun ts ↦ (I0s / (1 - ap) + (Q1s / (taus * (1 - ap) / ap) + I0s - I0s / (1 - ap)) * exp ((-ts) / taus) - I0s) * (taus * (1 - ap) / ap)) ts = I0s - Qdec / taus := by
  subst eQdec eiAs eIfs eI1s etts
  have hder : HasDerivAt (fun ts ↦ (I0s / (1 - ap) + (Q1s / (taus * (1 - ap) / ap) + I0s - I0s / (1 - ap)) * exp ((-ts) / taus) - I0s) * (taus * (1 - ap) / ap)) _ ts :=
    (((((hasDerivAt_id' _).fun_neg.div_const taus).exp.const_mul (Q1s / (taus * (1 - ap) / ap) + I0s - I0s / (1 - ap))).const_add (I0s / (1 - ap))).sub_const I0s).mul_const (taus * (1 - ap) / ap)
  rw [hder.deriv]
  field_simp
  ring

/-- With the gate current ramp driven by the junction voltage plus the clamp voltage through the sum of both branch inductances, the cathode and gate branches have the same voltage. The cathode carries the rest of the constant anode current. -/
theorem emitter_turn_off_ramp_balances_branch_voltages (ts Rs LEs Lgs VJs Vcs IAs ieto : ℝ) (hts : 0 < ts) (hRs : 0 < Rs) (hLEs : 0 < LEs)
    (hLgs : 0 < Lgs) (hVJs : 0 < VJs) (hVcs : 0 < Vcs) (hIAs : 0 < IAs)
    (eieto : ieto = (VJs + Vcs) / Rs * (1 - exp ((-Rs) * ts / (LEs + Lgs)))) :
    VJs + Vcs + LEs * deriv (fun ts ↦ IAs - (VJs + Vcs) / Rs * (1 - exp ((-Rs) * ts / (LEs + Lgs)))) ts = Lgs * deriv (fun ts ↦ (VJs + Vcs) / Rs * (1 - exp ((-Rs) * ts / (LEs + Lgs)))) ts + Rs * ieto := by
  subst eieto
  have hder1 : HasDerivAt (fun ts ↦ IAs - (VJs + Vcs) / Rs * (1 - exp ((-Rs) * ts / (LEs + Lgs)))) _ ts :=
    (((((hasDerivAt_id' _).const_mul (-Rs)).div_const (LEs + Lgs)).exp.const_sub 1).const_mul ((VJs + Vcs) / Rs)).const_sub IAs
  have hder2 : HasDerivAt (fun ts ↦ (VJs + Vcs) / Rs * (1 - exp ((-Rs) * ts / (LEs + Lgs)))) _ ts :=
    ((((hasDerivAt_id' _).const_mul (-Rs)).div_const (LEs + Lgs)).exp.const_sub 1).const_mul ((VJs + Vcs) / Rs)
  rw [hder1.deriv, hder2.deriv]
  field_simp
  ring

end GateCommutationAndOpenBaseDecay
